import Mathlib

/-!
# Void swelling and sink bias in a one-site rate model

In an irradiated crystal, vacancy–interstitial pairs arise at rate Gs per atom and reach voids or dislocations without recombination, clustering or emission. Vacancy and interstitial populations per atom are cv and ci; t is time, tv the vacancy lifetime. The respective rate constants are gv and gi into voids, Q·gv and (1+B)·Q·gi into dislocations. Thus Q is the dislocation-to-void sink strength ratio for vacancies, and B the dislocations' interstitial bias; w=√(1+B), b=ln(1+B). Steady swelling per surviving displacement (created pair) is a vacancy's probability of ending in a void minus an interstitial's.

In extensions, kz is the voids' sink strength; ka, kb are the strengths for vacancies of two other sink classes with biases Ba, Bb; U is the strength of additional unbiased sinks relative to voids; Bz is the voids' own bias. Rs is a void's radius, r the distance from its centre.
-/

open Real

namespace VoidSwellingAndSinkBiasIn

/-- The vacancy population cv = Gs·tv·(1 − exp(−t/tv)) satisfies the balance equation dcv/dt = Gs − cv/tv. -/
theorem vacancy_buildup_satisfies_balance_equation (t Gs tv : ℝ) (ht : 0 < t) (hGs : 0 < Gs) (htv : 0 < tv) :
    deriv (fun t ↦ Gs * tv * (1 - exp ((-t) / tv))) t = Gs - Gs * tv * (1 - exp ((-t) / tv)) / tv := by
  have hder : HasDerivAt (fun t ↦ Gs * tv * (1 - exp ((-t) / tv))) _ t :=
    (((hasDerivAt_id' _).fun_neg.div_const tv).exp.const_sub 1).const_mul (Gs * tv)
  rw [hder.deriv]
  field_simp
  ring

/-- The probabilities of ending in a void, 1/(1+Q) for a vacancy and 1/(1+(1+B)Q) for an interstitial, differ by BQ/((1+Q)(1+(1+B)Q)), the steady swelling per surviving displacement. -/
theorem steady_swelling_closed_form (Q B : ℝ) (hQ : 0 < Q) (hB : 0 < B) :
    1 / (1 + Q) - 1 / (1 + (1 + B) * Q) = B * Q / ((1 + Q) * (1 + (1 + B) * Q)) := by
  field_simp
  ring

/-- The net vacancy flow into voids minus the net interstitial flow into dislocations equals the net production rate of interstitials minus that of vacancies, each being creation less absorption. -/
theorem void_growth_minus_lattice_growth_balance (Q B gv gi cv ci Gs : ℝ) (hQ : 0 < Q) (hB : 0 < B) (hgv : 0 < gv) (hgi : 0 < gi)
    (hcv : 0 < cv) (hci : 0 < ci) (hGs : 0 < Gs) :
    gv * cv - gi * ci - ((1 + B) * Q * gi * ci - Q * gv * cv) = Gs - (1 + (1 + B) * Q) * gi * ci - (Gs - (1 + Q) * gv * cv) := by
  ring

/-- The quarter bias B/4 minus the swelling to first order in B, BQ/(1+Q)², equals B/4 times the square of (1−Q)/(1+Q). -/
theorem quarter_bias_minus_first_order_swelling (Q B : ℝ) (hQ : 0 < Q) (hB : 0 < B) :
    B / 4 - B * Q / (1 + Q) ^ 2 = B / 4 * ((1 - Q) / (1 + Q)) ^ 2 := by
  field_simp
  ring

/-- With B = w² − 1, the value B/(1+w)² minus the steady swelling per surviving displacement equals B(1−wQ)²/((1+w)²(1+Q)(1+w²Q)). -/
theorem finite_bias_swelling_completed_square (Q w : ℝ) (hQ : 0 < Q) (hw : 0 < w) :
    (w ^ 2 - 1) / (1 + w) ^ 2 - (1 / (1 + Q) - 1 / (1 + w ^ 2 * Q)) = (w ^ 2 - 1) * (1 - w * Q) ^ 2 / ((1 + w) ^ 2 * (1 + Q) * (1 + w ^ 2 * Q)) := by
  field_simp
  ring

/-- At the sink strength ratio Q = 1/√(1+B), the steady swelling per surviving displacement is (√(1+B) − 1)/(√(1+B) + 1). -/
theorem swelling_at_sink_ratio_inv_sqrt_one_add_bias (B : ℝ) (hB : 0 < B) :
    1 / (1 + 1 / √(1 + B)) - 1 / (1 + (1 + B) * (1 / √(1 + B))) = (√(1 + B) - 1) / (√(1 + B) + 1) := by
  grind

/-- The probability p = 1/(1 + Q·exp b) that an interstitial ends in a void has derivative −p(1−p) with respect to the logarithmic bias b. -/
theorem void_capture_probability_deriv_log_bias (Q b : ℝ) (hQ : 0 < Q) (hb : 0 < b) :
    deriv (fun b ↦ 1 / (1 + Q * exp b)) b = (-(1 / (1 + Q * exp b))) * (1 - 1 / (1 + Q * exp b)) := by
  have hder : HasDerivAt (fun b ↦ 1 / (1 + Q * exp b)) _ b :=
    (hasDerivAt_const _ 1).fun_div (((hasDerivAt_id' _).exp.const_mul Q).const_add 1) (by positivity)
  rw [hder.deriv]
  field_simp
  ring

/-- Voids together with two classes of biased sinks give the same steady swelling per surviving displacement as the one-site formula with Q = (ka+kb)/kz and the strength-weighted mean bias B = (Ba·ka + Bb·kb)/(ka+kb). -/
theorem two_sink_classes_act_as_one_with_mean_bias (kz ka kb Ba Bb : ℝ) (hkz : 0 < kz) (hka : 0 < ka) (hkb : 0 < kb) (hBa : 0 < Ba)
    (hBb : 0 < Bb) :
    kz / (kz + ka + kb) - kz / (kz + (1 + Ba) * ka + (1 + Bb) * kb) = (Ba * ka + Bb * kb) / (ka + kb) * ((ka + kb) / kz) / ((1 + (ka + kb) / kz) * (1 + (1 + (Ba * ka + Bb * kb) / (ka + kb)) * ((ka + kb) / kz))) := by
  field_simp
  ring

/-- With additional unbiased sinks of relative strength U, the probabilities that a vacancy and an interstitial end in a void differ by BQ/((1+U+Q)(1+U+(1+B)Q)). -/
theorem steady_swelling_with_unbiased_sinks (Q B U : ℝ) (hQ : 0 < Q) (hB : 0 < B) (hU : 0 < U) :
    1 / (1 + U + Q) - 1 / (1 + U + (1 + B) * Q) = B * Q / ((1 + U + Q) * (1 + U + (1 + B) * Q)) := by
  field_simp
  ring

/-- The steady swelling per surviving displacement with unbiased sinks of relative strength U equals the swelling without them, evaluated at the sink ratio Q/(1+U) and divided by 1+U. -/
theorem unbiased_sinks_rescale_swelling (Q B U : ℝ) (hQ : 0 < Q) (hB : 0 < B) (hU : 0 < U) :
    B * Q / ((1 + U + Q) * (1 + U + (1 + B) * Q)) = B * (Q / (1 + U)) / ((1 + Q / (1 + U)) * (1 + (1 + B) * (Q / (1 + U)))) / (1 + U) := by
  field_simp

/-- If the voids have their own interstitial bias Bz, the steady swelling per surviving displacement is given by the one-site formula with 1+B replaced by (1+B)/(1+Bz). -/
theorem swelling_with_biased_voids_uses_relative_bias (Q B Bz : ℝ) (hQ : 0 < Q) (hB : 0 < B) (hBz : 0 < Bz) :
    1 / (1 + Q) - (1 + Bz) / (1 + Bz + (1 + B) * Q) = ((1 + B) / (1 + Bz) - 1) * Q / ((1 + Q) * (1 + (1 + B) * Q / (1 + Bz))) := by
  field_simp
  ring

/-- For the normalised concentration profile 1 − Rs/r around an absorbing spherical void, the area 4πr² times the radial gradient equals 4πRs, independent of r. -/
theorem diffusion_flow_into_spherical_void (r Rs : ℝ) (hr : 0 < r) (hRs : 0 < Rs) :
    4 * π * r ^ 2 * deriv (fun r ↦ 1 - Rs / r) r = 4 * π * Rs := by
  have hder : HasDerivAt (fun r ↦ 1 - Rs / r) _ r :=
    ((hasDerivAt_const _ Rs).fun_div (hasDerivAt_id' _) (by positivity)).const_sub 1
  rw [hder.deriv]
  field_simp
  ring

end VoidSwellingAndSinkBiasIn
